import Mathlib

/-!
# Orbital fluctuations and spin steps in a quantum dot

A closed quantum dot is described by a real symmetric random matrix of dimension M from the Gaussian orthogonal ensemble. Its normalized eigenvectors are uniformly distributed on the unit sphere. For one eigenvector, Q is the sum of the fourth powers of its M components, and varQ is the variance of Q.

For the spin of the dot, the orbital levels are taken as equidistant with spacing dd, and spin–orbit coupling, Zeeman energy and the pairing interaction are left out. The exchange interaction is −jj·S², where S is the total spin operator in units of ħ and jj > 0 is the exchange constant. The total spin quantum number is sv > 0. Fs is the spin-dependent part of the lowest energy at fixed electron number and spin sv, and Fnext is the same quantity at spin sv + 1. Jth is a particular value of the exchange constant.
-/

open Real

namespace OrbitalFluctuationsAndSpinStepsIn

/-- With mean square (105 + 9(M − 1))/((M + 2)(M + 4)(M + 6)) and mean 3/(M + 2), the quantity Q has the variance 24(M − 1)/((M + 2)²(M + 4)(M + 6)). -/
theorem variance_of_eigenvector_fourth_power_sum (M varQ : ℝ) (hM : 0 < M)
    (evarQ : varQ = 24 * (M - 1) / ((M + 2) ^ 2 * (M + 4) * (M + 6))) :
    (105 + 9 * (M - 1)) / ((M + 2) * (M + 4) * (M + 6)) - 9 / (M + 2) ^ 2 = varQ := by
  subst evarQ
  field_simp
  ring

/-- Raising the total spin from sv to sv + 1 changes the spin-dependent part of the lowest energy by dd(2sv + 1) − 2jj(sv + 1). -/
theorem energy_change_on_raising_spin_by_one (dd jj sv Fnext Fs : ℝ) (hdd : 0 < dd) (hjj : 0 < jj) (hsv : 0 < sv)
    (eFnext : Fnext = dd * (sv + 1) ^ 2 - jj * (sv + 1) * (sv + 1 + 1))
    (eFs : Fs = dd * sv ^ 2 - jj * sv * (sv + 1)) :
    Fnext - Fs = dd * (2 * sv + 1) - 2 * jj * (sv + 1) := by
  subst eFs eFnext
  ring

/-- When the exchange constant has the value Jth = dd(2sv + 1)/(2sv + 2), the spin-dependent parts of the lowest energy at spins sv and sv + 1 are equal. -/
theorem successive_spin_energies_equal_at_threshold_exchange_constant (dd sv Jth : ℝ) (hdd : 0 < dd) (hsv : 0 < sv)
    (eJth : Jth = dd * (2 * sv + 1) / (2 * sv + 2)) :
    dd * (sv + 1) ^ 2 - Jth * (sv + 1) * (sv + 1 + 1) = dd * sv ^ 2 - Jth * sv * (sv + 1) := by
  subst eJth
  field_simp
  ring

/-- For jj ≠ dd, the spin-dependent part of the lowest energy equals (dd − jj)(sv − jj/(2(dd − jj)))² − jj²/(4(dd − jj)). -/
theorem spin_energy_as_completed_square (dd jj sv Fs : ℝ) (hdd : 0 < dd) (hjj : 0 < jj) (hsv : 0 < sv) (hne : 2 * (dd - jj) ≠ 0)
    (hne1 : 4 * (dd - jj) ≠ 0) (eFs : Fs = dd * sv ^ 2 - jj * sv * (sv + 1)) :
    Fs = (dd - jj) * (sv - jj / (2 * (dd - jj))) ^ 2 - jj ^ 2 / (4 * (dd - jj)) := by
  subst eFs
  grind

end OrbitalFluctuationsAndSpinStepsIn
